import Mathlib

/-!
# Interface charge and apparent dipole in the flat-band voltage of a two-oxide gate stack

A planar silicon/SiO₂/high-k oxide/metal stack has thickness-independent charges, dipole, permittivities and work functions. The high-k layer has thickness tb and absolute permittivity eb. The oxide-oxide interface carries charge per area qb and a dipole potential step dd, positive when rising toward the gate. Extrapolating flat-band voltage to zero equivalent oxide thickness, varying only the SiO₂, gives the apparent dipole dd − qb·tb/eb.

Extrapolating both thicknesses to zero from four stacks (two values per thickness), with independent voltage errors of standard deviation σ, gives intercept standard deviation σ₀ = σ√(1+r₁²+r₂²)/2. Each rᵢ is a thickness's midpoint over its half-range; r₁ = 1+xx·da and r₂ = 1+xx·db, where xx scales the positive excesses da and db.

Spread instead into the high-k oxide with density (qb/ll)·exp(−y/ll) (decay length ll, distance y from the interface, cut off at the gate), the charge contributes Vrho = −(qb·ll/eb)(tb/ll−1+exp(−tb/ll)) to the flat-band voltage.
-/

open Real

namespace InterfaceChargeAndApparentDipoleIn

/-- For nonzero interface charge and dipole, the apparent dipole equals the true dipole dd times 1 − tb/t*, where t* = eb·dd/qb. -/
theorem apparent_dipole_eq_true_dipole_times_correction (tb eb qb dd : ℝ) (htb : 0 < tb) (heb : 0 < eb) (hne : eb * dd / qb ≠ 0) (hne1 : qb ≠ 0) :
    dd - qb * tb / eb = dd * (1 - tb / (eb * dd / qb)) := by
  grind

/-- For nonzero interface charge, the apparent dipole equals the charge term −qb·tb/eb times 1 − t*/tb, where t* = eb·dd/qb. -/
theorem apparent_dipole_eq_charge_term_times_correction (tb eb qb dd : ℝ) (htb : 0 < tb) (heb : 0 < eb) (hne : qb ≠ 0) :
    dd - qb * tb / eb = (-(qb * tb / eb)) * (1 - eb * dd / qb / tb) := by
  field_simp
  ring

/-- With r₁ = 1 + xx·da and r₂ = 1 + xx·db, the derivative of the noise ratio σ₀/σ with respect to xx at xx = 0 is (√3/2)(da + db)/3. -/
theorem intercept_noise_first_order_coefficient_for_wide_ranges (da db : ℝ) (hda : 0 < da) (hdb : 0 < db) :
    deriv (fun xx ↦ √(1 + (1 + xx * da) ^ 2 + (1 + xx * db) ^ 2) / 2) 0 = √3 / 2 * (da + db) / 3 := by
  have hder : HasDerivAt (fun xx ↦ √(1 + (1 + xx * da) ^ 2 + (1 + xx * db) ^ 2) / 2) _ 0 :=
    (((((((hasDerivAt_id' _).mul_const da).const_add 1).fun_pow 2).const_add 1).fun_add ((((hasDerivAt_id' _).mul_const db).const_add 1).fun_pow 2)).sqrt (by positivity)).div_const 2
  rw [hder.deriv]
  grind

/-- The voltage contribution of the exponentially spread charge has derivative −(qb/eb)(1 − exp(−tb/ll)) with respect to the high-k thickness tb. -/
theorem spread_charge_voltage_slope (tb eb ll qb : ℝ) (htb : 0 < tb) (heb : 0 < eb) (hll : 0 < ll) :
    deriv (fun tb ↦ (-(qb * ll / eb)) * (tb / ll - 1 + exp ((-tb) / ll))) tb = (-(qb / eb)) * (1 - exp ((-tb) / ll)) := by
  have hder : HasDerivAt (fun tb ↦ (-(qb * ll / eb)) * (tb / ll - 1 + exp ((-tb) / ll))) _ tb :=
    ((((hasDerivAt_id' _).div_const ll).sub_const 1).fun_add ((hasDerivAt_id' _).fun_neg.div_const ll).exp).const_mul (-(qb * ll / eb))
  rw [hder.deriv]
  field_simp
  ring

/-- The voltage contribution Vrho of the spread charge, minus the thick-film line −qb·tb/eb + qb·ll/eb, is exactly −(qb·ll/eb)·exp(−tb/ll). -/
theorem spread_charge_voltage_remainder_from_thick_film_line (tb eb ll qb Vrho : ℝ) (htb : 0 < tb) (heb : 0 < eb) (hll : 0 < ll)
    (eVrho : Vrho = (-(qb * ll / eb)) * (tb / ll - 1 + exp ((-tb) / ll))) :
    Vrho - ((-qb) * tb / eb + qb * ll / eb) = (-(qb * ll / eb)) * exp ((-tb) / ll) := by
  subst eVrho
  field_simp
  ring

end InterfaceChargeAndApparentDipoleIn
